import Mathlib

/-!
# Long-range interaction of two crossed linear metal complexes

Two identical, neutral, polar, axially symmetric complexes have axes perpendicular to each other and to the line joining their metal atoms, a distance p apart. They interact by Coulomb forces, perturbatively and without overlap (atomic units).

In the origin shift, u and b are point charges at axial coordinates s and t; d is the new origin's coordinate.

The interaction energy through p⁻⁶ is u/p⁵ − b/p⁶, where u = 3Θ²/4 (Θ: quadrupole moment about the metal atom) and b sums the induction and dispersion coefficients.

In the relaxation energy, b is a monomer's static transverse Hartree–Fock polarizability and f its partner's transverse field.

The correlation energy (total minus Hartree–Fock) through p⁻⁶, with both terms assumed attractive, is −b(1 + p/u)/p⁶. Here −b is the coefficient of p⁻⁶ and u the distance where both terms are equal.
-/

open Real

namespace LongRangeInteractionOfTwoCrossed

/-- For two positive charges u and b at s and t on an axis, the second moment about d, minus the total charge times d², equals the second moment about 0 minus 2d times the dipole moment us + bt. -/
theorem second_moment_of_two_charges_under_origin_shift (s t d u b : ℝ) (hu : 0 < u) (hb : 0 < b) :
    u * (s - d) ^ 2 + b * (t - d) ^ 2 - (u + b) * d ^ 2 = u * s ^ 2 + b * t ^ 2 - 2 * d * (u * s + b * t) := by
  ring

/-- For positive p, u and b, the derivative of the truncated interaction energy u/p⁵ − b/p⁶ with respect to the distance p is (6b − 5up)/p⁷. -/
theorem truncated_interaction_energy_derivative (p u b : ℝ) (hp : 0 < p) (hu : 0 < u) (hb : 0 < b) :
    deriv (fun p ↦ u / p ^ 5 - b / p ^ 6) p = (6 * b - 5 * u * p) / p ^ 7 := by
  have hder : HasDerivAt (fun p ↦ u / p ^ 5 - b / p ^ 6) _ p :=
    ((hasDerivAt_const _ u).fun_div ((hasDerivAt_id' _).fun_pow 5) (by positivity)).fun_sub ((hasDerivAt_const _ b).fun_div ((hasDerivAt_id' _).fun_pow 6) (by positivity))
  rw [hder.deriv]
  field_simp
  ring

/-- For positive p, u and b, the derivative of u/p⁵ − b/p⁶ with respect to the distance p is u(6R₀ − 5p)/p⁷, where R₀ = b/u is the distance at which this energy changes sign. -/
theorem truncated_interaction_energy_derivative_via_sign_change_distance (p u b : ℝ) (hp : 0 < p) (hu : 0 < u) (hb : 0 < b) :
    deriv (fun p ↦ u / p ^ 5 - b / p ^ 6) p = u * (6 * (b / u) - 5 * p) / p ^ 7 := by
  have hder : HasDerivAt (fun p ↦ u / p ^ 5 - b / p ^ 6) _ p :=
    ((hasDerivAt_const _ u).fun_div ((hasDerivAt_id' _).fun_pow 5) (by positivity)).fun_sub ((hasDerivAt_const _ b).fun_div ((hasDerivAt_id' _).fun_pow 6) (by positivity))
  rw [hder.deriv]
  field_simp
  ring

/-- For a monomer with polarizability b > 0 in a field f > 0, the cost (bf)²/(2b) of creating the dipole bf plus that dipole's energy −bf·f in the field equals −bf²/2. -/
theorem hartree_fock_relaxation_energy_at_induced_dipole (b f : ℝ) (hb : 0 < b) (hf : 0 < f) :
    (b * f) ^ 2 / (2 * b) - b * f * f = (-b) * f ^ 2 / 2 := by
  field_simp
  ring

/-- For positive p, u and b, the magnitude b(1 + p/u)/p⁶ of the truncated correlation energy has the local decay exponent 6 − p/(p + u). This exponent is −p times the derivative of the magnitude's logarithm with respect to the distance p. -/
theorem truncated_correlation_energy_local_exponent (p u b : ℝ) (hp : 0 < p) (hu : 0 < u) (hb : 0 < b) :
    (-p) * deriv (fun p ↦ log (b * (1 + p / u) / p ^ 6)) p = 6 - p / (p + u) := by
  have hder : HasDerivAt (fun p ↦ log (b * (1 + p / u) / p ^ 6)) _ p :=
    (((((hasDerivAt_id' _).div_const u).const_add 1).const_mul b).fun_div ((hasDerivAt_id' _).fun_pow 6) (by positivity)).log (by positivity)
  rw [hder.deriv]
  field_simp
  ring

end LongRangeInteractionOfTwoCrossed
